import Mathlib

/-!
# Hydrogen–oxygen chain growth with loss of H atoms at the wall and in the gas

A hot mixture of hydrogen and oxygen fills a long tube at fixed temperature and composition. Hydrogen atoms multiply through the branching reaction H + O₂ → OH + O, with rate constant k_b. They are lost by diffusion to the wall, where their density is zero, and in the gas by H + O₂ + M → HO₂ + M, with rate constant k_t. HO₂ counts as lost to the chain, and the diffusion coefficient varies inversely with pressure.

The variable y is the pressure divided by p_c, the critical pressure without the gas-phase loss. The parameter ep is k_t N_c/(2 k_b), where N_c is the total number density of the gas at p_c. In these terms, the chain carriers grow when y²(1 − ep·y) > 1.
-/

open Real

namespace HydrogenOxygenChainGrowthWithLoss

/-- For positive ep, the derivative of the growth function y²(1 − ep·y) with respect to the reduced pressure y is zero at y = 2/(3·ep). -/
theorem growth_function_stationary_at_reduced_pressure (ep : ℝ) (hep : 0 < ep) :
    deriv (fun y ↦ y ^ 2 * (1 - ep * y)) (2 / (3 * ep)) = 0 := by
  have hder : HasDerivAt (fun y ↦ y ^ 2 * (1 - ep * y)) _ (2 / (3 * ep)) :=
    ((hasDerivAt_id' _).fun_pow 2).fun_mul (((hasDerivAt_id' _).const_mul ep).const_sub 1)
  rw [hder.deriv]
  grind

/-- For positive ep, the growth function y²(1 − ep·y) has the value 4/(27·ep²) at the reduced pressure y = 2/(3·ep). -/
theorem growth_function_value_at_stationary_pressure (ep : ℝ) (hep : 0 < ep) :
    (2 / (3 * ep)) ^ 2 * (1 - ep * (2 / (3 * ep))) = 4 / (27 * ep ^ 2) := by
  field_simp
  ring

end HydrogenOxygenChainGrowthWithLoss
